import Mathlib

/-!
# Symmetric stretch and transverse bending energy of an XY₂ molecule with central forces

An XY₂ molecule with pair potentials makes small vibrations in the xz plane. At equilibrium both X–Y bonds have length rr, the half-angle at X is al, the x axis points from Y₁ to Y₂, and the bent molecule has X on the positive z side. The displacements of X, Y₁ and Y₂ are (x0, z0), (x1, z1) and (x2, z2).

To first order, the X–Y distances change by Q₁ = −sin(al)·(x1 − x0) − cos(al)·(z1 − z0) and Q₂ = sin(al)·(x2 − x0) − cos(al)·(z2 − z0), and the Y–Y distance by Q₃ = x2 − x1. The height of X above the Y–Y midpoint changes by w = z0 − (z1 + z2)/2.

In the linear molecule, each X–Y bond carries tension tt, balanced by Y–Y tension −tt. A relative transverse displacement Δz lengthens a distance ρ by (Δz)²/(2ρ), to second order.
-/

open Real

namespace SymmetricStretchAndTransverseBendingEnergy

/-- The mean first-order change of the two X–Y distances, (Q₁ + Q₂)/2, equals Q₃·sin(al)/2 + w·cos(al), where Q₃ is the change of the Y–Y distance and w the change in the height of X above the Y–Y midpoint. -/
theorem symmetric_stretch_from_yy_stretch_and_height_change (al x0 z0 x1 z1 x2 z2 : ℝ) (hal : 0 < al) :
    ((-sin al) * (x1 - x0) - cos al * (z1 - z0) + (sin al * (x2 - x0) - cos al * (z2 - z0))) / 2 = (x2 - x1) * sin al / 2 + (z0 - (z1 + z2) / 2) * cos al := by
  ring

/-- For the linear molecule with positive bond tension tt, the harmonic transverse energy terms of the two X–Y bonds (length rr, tension tt) and of the Y–Y pair (length 2·rr, tension −tt) add up to tt·w²/rr, with w = z0 − (z1 + z2)/2. -/
theorem linear_transverse_energy_proportional_to_height_change_squared (rr tt z0 z1 z2 : ℝ) (hrr : 0 < rr) (htt : 0 < tt) :
    tt * ((z1 - z0) ^ 2 + (z2 - z0) ^ 2) / (2 * rr) - tt * (z2 - z1) ^ 2 / (4 * rr) = tt * (z0 - (z1 + z2) / 2) ^ 2 / rr := by
  ring

end SymmetricStretchAndTransverseBendingEnergy
